import Mathlib

/-!
# Surface waves from a line charge on a piezoelectric: response and reciprocity

A line charge oscillating at angular frequency ω on a piezoelectric surface launches surface waves. Here k is the wavenumber of a Fourier component along the surface, kf = ω/v_f that of the wave on the free surface, and km = ω/v_m that of the wave under a grounded conducting sheet, with phase velocities v_f and v_m. The effective permittivity is assumed to be a constant background permittivity times (k² − kf²)/(k² − km²). For k > 0, the transformed potential per unit line charge, times the background permittivity, is then (k² − km²)/(k(k² − kf²)).

For reciprocity, two states of the material have strains S1, S2 and electric fields E1, E2, each reduced to one real component. The stress is cc·S − pe·E and the electric displacement is pe·S + pp·E, with stiffness cc, piezoelectric coefficient pe and clamped-strain permittivity pp.
-/

open Real

namespace SurfaceWavesFromALineCharge

/-- For positive k different from kf, the transformed potential of the line charge, scaled by the background permittivity and the charge, splits into a term in 1/k, a term in kf/(k² − kf²) and a term in 1/(k + kf). -/
theorem line_charge_response_partial_fractions (k kf km : ℝ) (hk : 0 < k) (hkf : 0 < kf) (hkm : 0 < km) (hne : k * (k ^ 2 - kf ^ 2) ≠ 0)
    (hne1 : k ^ 2 - kf ^ 2 ≠ 0) :
    (k ^ 2 - km ^ 2) / (k * (k ^ 2 - kf ^ 2)) = km ^ 2 / kf ^ 2 / k - (km ^ 2 - kf ^ 2) / kf ^ 2 * (kf / (k ^ 2 - kf ^ 2) + 1 / (k + kf)) := by
  field_simp
  ring

/-- For two states of the same linear piezoelectric, the stress of the first times the strain of the second, minus the same product with the states exchanged, equals the electric field of the second times the electric displacement of the first, minus the same product with the states exchanged. -/
theorem piezoelectric_reciprocity_one_component (S1 S2 E1 E2 cc pe pp : ℝ) :
    (cc * S1 - pe * E1) * S2 - (cc * S2 - pe * E2) * S1 = E2 * (pe * S1 + pp * E1) - E1 * (pe * S2 + pp * E2) := by
  ring

end SurfaceWavesFromALineCharge
